import Mathlib

/-!
# Stress splitting of the E_g phonon doublet in pyrite: zero-stress splitting and strain couplings

In a model of pyrite, uniaxial stress P along [001] shifts and splits an E_g phonon doublet. Assuming first-order strain coupling and cubic linear elasticity with elastic constants K11 and K12, the mean wavenumber shift is mm0·P and the splitting S obeys S² = qq + kk²·P². Here qq is the squared zero-stress splitting, and kk is the splitting per unit stress when qq vanishes. At stresses pa and pb, the upper line's shifts are ya and yb, the lower line's za and zb; qs is the value of qq inferred from them, and lam is a factor scaling both stresses. The coupling asym is the coefficient of the strain trace in the mean shift. The coupling bsym is the modulus of the coefficient of the strain combination εzz + ω²εxx + ωεyy, with ω = exp(2πi/3), in the off-diagonal element between the two states.
-/

open Real

namespace StressSplittingOfTheEG

/-- If the squared splittings at two different positive stresses pa and pb are Sa² = qq + kk²·pa² and Sb² = qq + kk²·pb², then (pb²·Sa² − pa²·Sb²)/(pb² − pa²) equals the squared zero-stress splitting qq. -/
theorem squared_zero_stress_splitting_from_two_stresses (pa qq kk pb : ℝ) (hpa : 0 < pa) (hqq : 0 < qq) (hkk : 0 < kk) (hpb : 0 < pb)
    (hne : pb ^ 2 - pa ^ 2 ≠ 0) :
    (pb ^ 2 * (qq + kk ^ 2 * pa ^ 2) - pa ^ 2 * (qq + kk ^ 2 * pb ^ 2)) / (pb ^ 2 - pa ^ 2) = qq := by
  field_simp
  ring

/-- The inferred squared zero-stress splitting qs = (pb²·(ya − za)² − pa²·(yb − zb)²)/(pb² − pa²) is unchanged when both stresses are multiplied by the same positive factor lam and the line shifts are kept fixed. -/
theorem inferred_squared_splitting_invariant_under_stress_scaling (pa ya yb za zb lam pb qs : ℝ) (hpa : 0 < pa) (hya : 0 < ya) (hyb : 0 < yb)
    (hza : 0 < za) (hzb : 0 < zb) (hlam : 0 < lam) (hpb : 0 < pb) (hne : pb ^ 2 - pa ^ 2 ≠ 0)
    (hne1 : (lam * pb) ^ 2 - (lam * pa) ^ 2 ≠ 0)
    (eqs : qs = (pb ^ 2 * (ya - za) ^ 2 - pa ^ 2 * (yb - zb) ^ 2) / (pb ^ 2 - pa ^ 2)) :
    ((lam * pb) ^ 2 * (ya - za) ^ 2 - (lam * pa) ^ 2 * (yb - zb) ^ 2) / ((lam * pb) ^ 2 - (lam * pa) ^ 2) = qs := by
  subst eqs
  field_simp

/-- For the coupling asym = −mm0·(K11 + 2·K12) at fixed mm0, the sum of squared relative sensitivities to the elastic constants, [(K11·∂asym/∂K11)² + (K12·∂asym/∂K12)²]/asym², equals (K11² + 4·K12²)/(K11 + 2·K12)². -/
theorem volume_coupling_sum_of_squared_elastic_sensitivities (K11 K12 mm0 asym : ℝ) (hK11 : 0 < K11) (hK12 : 0 < K12) (hmm0 : 0 < mm0)
    (hne : asym ^ 2 ≠ 0) (easym : asym = (-mm0) * (K11 + 2 * K12)) :
    ((K11 * deriv (fun K11 ↦ (-mm0) * (K11 + 2 * K12)) K11) ^ 2 + (K12 * deriv (fun K12 ↦ (-mm0) * (K11 + 2 * K12)) K12) ^ 2) / asym ^ 2 = (K11 ^ 2 + 4 * K12 ^ 2) / (K11 + 2 * K12) ^ 2 := by
  subst easym
  have hder1 : HasDerivAt (fun K11 ↦ (-mm0) * (K11 + 2 * K12)) _ K11 :=
    ((hasDerivAt_id' _).add_const (2 * K12)).const_mul (-mm0)
  have hder2 : HasDerivAt (fun K12 ↦ (-mm0) * (K11 + 2 * K12)) _ K12 :=
    (((hasDerivAt_id' _).const_mul 2).const_add K11).const_mul (-mm0)
  rw [hder1.deriv, hder2.deriv]
  field_simp
  ring

/-- For the coupling bsym = kk·(K11 − K12)/2 at fixed kk, with K11 ≠ K12, the sum of squared relative sensitivities to the elastic constants, [(K11·∂bsym/∂K11)² + (K12·∂bsym/∂K12)²]/bsym², equals (K11² + K12²)/(K11 − K12)². -/
theorem off_diagonal_coupling_sum_of_squared_elastic_sensitivities (K11 K12 kk bsym : ℝ) (hK11 : 0 < K11) (hK12 : 0 < K12) (hkk : 0 < kk)
    (hne : bsym ^ 2 ≠ 0) (hne1 : (K11 - K12) ^ 2 ≠ 0) (ebsym : bsym = kk * (K11 - K12) / 2) :
    ((K11 * deriv (fun K11 ↦ kk * (K11 - K12) / 2) K11) ^ 2 + (K12 * deriv (fun K12 ↦ kk * (K11 - K12) / 2) K12) ^ 2) / bsym ^ 2 = (K11 ^ 2 + K12 ^ 2) / (K11 - K12) ^ 2 := by
  subst ebsym
  have hder1 : HasDerivAt (fun K11 ↦ kk * (K11 - K12) / 2) _ K11 :=
    (((hasDerivAt_id' _).sub_const K12).const_mul kk).div_const 2
  have hder2 : HasDerivAt (fun K12 ↦ kk * (K11 - K12) / 2) _ K12 :=
    (((hasDerivAt_id' _).const_sub K11).const_mul kk).div_const 2
  rw [hder1.deriv, hder2.deriv]
  field_simp

end StressSplittingOfTheEG
